import Mathlib

/-!
# Fourth-order perturbation theory for non-interacting electron pairs: steps towards the Brueckner cancellation

Non-interacting electron pairs are treated in Rayleigh–Schrödinger perturbation theory. Each pair has two states: a closed-shell reference at energy zero and one doubly excited configuration at energy D > 0, coupled by the matrix element λK, where λ counts orders. For two different pairs, d1 and d2 are the excitation energies D, and k1 and k2 are the couplings K, taken positive here. Exciting both pairs gives a quadruple excitation at energy d1 + d2.

A fourth-order path reference → double → quadruple → double → reference contributes minus the product of its four couplings divided by its three intermediate excitation energies. A pair contributes −K²/D to the second-order energy and K²/D² to the squared norm of the first-order wavefunction. Its exact lowest energy is D·f(u), where u = λ²K²/D² and f(u) = (1 − √(1 + 4u))/2.
-/

open Real

namespace FourthOrderPerturbationTheoryForNon

/-- For positive excitation energies, the sum 1/d1 + 1/d2 over the two orders of exciting the pairs, divided by the energy d1 + d2 of the quadruple excitation, equals 1/(d1·d2). -/
theorem quadruple_denominator_factorises (d1 d2 : ℝ) (hd1 : 0 < d1) (hd2 : 0 < d2) :
    (1 / d1 + 1 / d2) / (d1 + d2) = 1 / (d1 * d2) := by
  field_simp
  ring

/-- For positive couplings and excitation energies, the contributions of the two fourth-order paths that leave the quadruple excitation through the double excitation of pair 2 add up to (−k1²/d1)·(k2²/d2²). This is the second-order energy of pair 1 times the contribution of pair 2 to the squared norm of the first-order wavefunction. -/
theorem two_quadruple_paths_sum_to_energy_times_norm (k1 k2 d1 d2 : ℝ) (hk1 : 0 < k1) (hk2 : 0 < k2) (hd1 : 0 < d1) (hd2 : 0 < d2) :
    (-k1 ^ 2) * k2 ^ 2 / (d1 * (d1 + d2) * d2) - k1 ^ 2 * k2 ^ 2 / (d2 * (d1 + d2) * d2) = (-k1 ^ 2) / d1 * (k2 ^ 2 / d2 ^ 2) := by
  field_simp
  ring

/-- For u > 0, the exact pair energy in units of its excitation energy, f(u) = (1 − √(1 + 4u))/2, has derivative −1/√(1 + 4u) with respect to u. -/
theorem deriv_scaled_exact_pair_energy (u : ℝ) (hu : 0 < u) :
    deriv (fun u ↦ (1 - √(1 + 4 * u)) / 2) u = -(1 / √(1 + 4 * u)) := by
  have hder : HasDerivAt (fun u ↦ (1 - √(1 + 4 * u)) / 2) _ u :=
    (((((hasDerivAt_id' _).const_mul 4).const_add 1).sqrt (by positivity)).const_sub 1).div_const 2
  rw [hder.deriv]
  ring

end FourthOrderPerturbationTheoryForNon
